import Mathlib

/-!
# Arsine capture and Kubelka–Munk reflectance in a paper-tape detector

Air containing arsine passes in steady plug flow through a reagent-loaded paper tape, where arsine is captured at a first-order rate and forms a light-absorbing stain. Here z is the depth from the inlet face, us the volume flow per stain area, ks the capture rate constant and cs the inlet concentration.

Light follows the Kubelka–Munk model with absorption coefficient Ks and scattering coefficient Ss: the inward diffuse flux Iin and the outward flux J at depth z obey dIin/dz = −(Ks+Ss)·Iin + Ss·J and dJ/dz = (Ks+Ss)·J − Ss·Iin. Their ratio is r = J/Iin, which at the inlet face is the reflectance. The Kubelka–Munk function is F(r) = (1−r)²/(2r); for an optically thick, evenly stained tape, F(r) = Ks/Ss. The fresh tape has reflectance rz, and ds is the drop in reflectance that trips the alarm.
-/

open Real

namespace ArsineCaptureAndKubelkaMunkReflectance

/-- The arsine concentration profile cs·exp(−ks·z/us) satisfies the plug-flow balance: us times its derivative with respect to depth equals −ks times the local concentration. -/
theorem exponential_profile_solves_plug_flow_balance (z ks us cs : ℝ) (hz : 0 < z) (hks : 0 < ks) (hus : 0 < us) (hcs : 0 < cs) :
    us * deriv (fun z ↦ cs * exp ((-ks) * z / us)) z = (-ks) * cs * exp ((-ks) * z / us) := by
  have hder : HasDerivAt (fun z ↦ cs * exp ((-ks) * z / us)) _ z :=
    (((hasDerivAt_id' _).const_mul (-ks)).div_const us).exp.const_mul cs
  rw [hder.deriv]
  field_simp

/-- With the Kubelka–Munk expressions substituted for the flux derivatives and J = r·Iin, the quotient-rule expression (dJ/dz)/Iin − r·(dIin/dz)/Iin for dr/dz equals 2·Ks·r − Ss·(1 − r)². -/
theorem flux_ratio_riccati_right_hand_side (Ks Ss Iin r : ℝ) (hKs : 0 < Ks) (hSs : 0 < Ss) (hIin : 0 < Iin) (hr : 0 < r) :
    ((Ks + Ss) * r * Iin - Ss * Iin) / Iin - r * ((-(Ks + Ss)) * Iin + Ss * r * Iin) / Iin = 2 * Ks * r - Ss * (1 - r) ^ 2 := by
  field_simp
  ring

/-- For r > 0, the Kubelka–Munk function F(r) equals 1/(2r) − 1 + r/2. -/
theorem kubelka_munk_function_expansion (r : ℝ) (hr : 0 < r) :
    (1 - r) ^ 2 / (2 * r) = 1 / (2 * r) - 1 + r / 2 := by
  field_simp
  ring

/-- When the reflectance drops from rz to a nonzero value rz − ds, the Kubelka–Munk function changes by (ds/2)·(1/(rz·(rz − ds)) − 1). -/
theorem kubelka_munk_change_for_reflectance_drop (rz ds : ℝ) (hrz : 0 < rz) (hds : 0 < ds) (hne : 2 * (rz - ds) ≠ 0)
    (hne1 : rz * (rz - ds) ≠ 0) :
    (1 - rz + ds) ^ 2 / (2 * (rz - ds)) - (1 - rz) ^ 2 / (2 * rz) = ds / 2 * (1 / (rz * (rz - ds)) - 1) := by
  grind

/-- The derivative dF/dr multiplied by 2·Ks·r − Ss·(1 − r)², the expression for dr/dz, equals 2γ·(F(r) − Ks/Ss), where γ = Ss·(1 − r²)/(2r). -/
theorem kubelka_munk_depth_rate_in_relaxation_form (Ks Ss r : ℝ) (hKs : 0 < Ks) (hSs : 0 < Ss) (hr : 0 < r) :
    deriv (fun r ↦ (1 - r) ^ 2 / (2 * r)) r * (2 * Ks * r - Ss * (1 - r) ^ 2) = 2 * (Ss * (1 - r ^ 2) / (2 * r)) * ((1 - r) ^ 2 / (2 * r) - Ks / Ss) := by
  have hder : HasDerivAt (fun r ↦ (1 - r) ^ 2 / (2 * r)) _ r :=
    (((hasDerivAt_id' _).const_sub 1).fun_pow 2).fun_div ((hasDerivAt_id' _).const_mul 2) (by positivity)
  rw [hder.deriv]
  field_simp
  ring

/-- For r > 0, the square of γ/Ss = (1 − r²)/(2r) equals F(r)·(F(r) + 2). -/
theorem scaled_relaxation_coefficient_sq_in_terms_of_kubelka_munk (r : ℝ) (hr : 0 < r) :
    ((1 - r ^ 2) / (2 * r)) ^ 2 = (1 - r) ^ 2 / (2 * r) * ((1 - r) ^ 2 / (2 * r) + 2) := by
  field_simp
  ring

end ArsineCaptureAndKubelkaMunkReflectance
